import Mathlib

/-!
# Concentration and loading profiles in a Bohart–Adams sorbent bed

A dry sorbent bed, fresh at the start, removes a hydride from an inert carrier gas. The premises are plug flow without axial dispersion, constant temperature, pressure, velocity and feed concentration, and irreversible uptake with the Bohart–Adams rate.

zz is the depth from the inlet, tt the time since the feed entered, uu the superficial velocity, ep the void fraction between the grains, kk the rate constant, cc the feed concentration and qq the upper limit of the loading. cg is the gas concentration per volume of gas, qg the loading per volume of bed, and den the common denominator of their formulas.

In reduced form, x = kk·qq·zz/uu is the depth and w = kk·cc·(tt − ep·zz/uu) the time. Cf = cg/cc is the reduced gas concentration, Qf = qg/qq the used fraction of the capacity, and Sf = 1 − Qf the unused fraction.
-/

open Real

namespace ConcentrationAndLoadingProfilesInA

/-- The derivative of the unused capacity fraction with respect to the reduced depth x equals Sf·(1 − Sf). -/
theorem unused_capacity_satisfies_logistic_equation (x w Sf : ℝ) (hx : 0 < x) (hw : 0 < w) (hne : exp w + exp x - 1 ≠ 0)
    (eSf : Sf = exp x / (exp w + exp x - 1)) :
    deriv (fun x ↦ exp x / (exp w + exp x - 1)) x = Sf * (1 - Sf) := by
  subst eSf
  have hder : HasDerivAt (fun x ↦ exp x / (exp w + exp x - 1)) _ x :=
    (hasDerivAt_id' _).exp.fun_div (((hasDerivAt_id' _).exp.const_add (exp w)).sub_const 1) hne
  rw [hder.deriv]
  field_simp

/-- The negative derivative of the logarithm of the unused capacity fraction with respect to the reduced time w is the reduced gas concentration Cf. -/
theorem gas_concentration_from_log_unused_capacity (x w Cf : ℝ) (hx : 0 < x) (hw : 0 < w) (hne : exp w + exp x - 1 ≠ 0)
    (eCf : Cf = exp w / (exp w + exp x - 1)) :
    -deriv (fun w ↦ log (exp x / (exp w + exp x - 1))) w = Cf := by
  subst eCf
  have hder : HasDerivAt (fun w ↦ log (exp x / (exp w + exp x - 1))) _ w :=
    ((hasDerivAt_const _ (exp x)).fun_div (((hasDerivAt_id' _).exp.add_const (exp x)).sub_const 1) hne).log (by positivity)
  rw [hder.deriv]
  field_simp
  ring

/-- The derivative of the reduced gas concentration with respect to the reduced depth x is the negative of the derivative of the used capacity fraction with respect to the reduced time w. -/
theorem profiles_satisfy_reduced_gas_balance (x w : ℝ) (hx : 0 < x) (hw : 0 < w) (hne : exp w + exp x - 1 ≠ 0) :
    deriv (fun x ↦ exp w / (exp w + exp x - 1)) x = -deriv (fun w ↦ (exp w - 1) / (exp w + exp x - 1)) w := by
  have hder1 : HasDerivAt (fun x ↦ exp w / (exp w + exp x - 1)) _ x :=
    (hasDerivAt_const _ (exp w)).fun_div (((hasDerivAt_id' _).exp.const_add (exp w)).sub_const 1) hne
  have hder2 : HasDerivAt (fun w ↦ (exp w - 1) / (exp w + exp x - 1)) _ w :=
    ((hasDerivAt_id' _).exp.sub_const 1).fun_div (((hasDerivAt_id' _).exp.add_const (exp x)).sub_const 1) hne
  rw [hder1.deriv, hder2.deriv]
  ring

/-- The used capacity fraction grows with the reduced time w at the rate Cf·(1 − Qf). -/
theorem profiles_satisfy_reduced_rate_law (x w Cf Qf : ℝ) (hx : 0 < x) (hw : 0 < w) (hne : exp w + exp x - 1 ≠ 0)
    (eCf : Cf = exp w / (exp w + exp x - 1)) (eQf : Qf = (exp w - 1) / (exp w + exp x - 1)) :
    deriv (fun w ↦ (exp w - 1) / (exp w + exp x - 1)) w = Cf * (1 - Qf) := by
  subst eQf eCf
  have hder : HasDerivAt (fun w ↦ (exp w - 1) / (exp w + exp x - 1)) _ w :=
    ((hasDerivAt_id' _).exp.sub_const 1).fun_div (((hasDerivAt_id' _).exp.add_const (exp x)).sub_const 1) hne
  rw [hder.deriv]
  field_simp

/-- At the inlet, x = 0, the formula for the reduced gas concentration gives 1, which is the feed concentration. -/
theorem inlet_gas_has_feed_concentration (w : ℝ) (hw : 0 < w) (hne : exp w + exp 0 - 1 ≠ 0) :
    exp w / (exp w + exp 0 - 1) = 1 := by
  norm_num

/-- At the reduced time w = 0, the formula for the used capacity fraction gives zero at every depth x > 0. -/
theorem bed_is_unloaded_at_reduced_time_zero (x : ℝ) (hx : 0 < x) (hne : exp 0 + exp x - 1 ≠ 0) :
    (exp 0 - 1) / (exp 0 + exp x - 1) = 0 := by
  norm_num

/-- At a fixed depth, the derivative of the loading with respect to the time tt equals the Bohart–Adams rate kk·cg·(qq − qg). -/
theorem loading_satisfies_bohart_adams_rate_law (ep uu kk qq cc zz tt den cg qg : ℝ) (hep : 0 < ep) (huu : 0 < uu) (hkk : 0 < kk)
    (hqq : 0 < qq) (hcc : 0 < cc) (hzz : 0 < zz) (htt : 0 < tt) (hne : den ≠ 0)
    (hne1 : exp (kk * cc * (tt - ep * zz / uu)) + exp (kk * qq * zz / uu) - 1 ≠ 0)
    (eden : den = exp (kk * cc * (tt - ep * zz / uu)) + exp (kk * qq * zz / uu) - 1)
    (ecg : cg = cc * exp (kk * cc * (tt - ep * zz / uu)) / den)
    (eqg : qg = qq * (exp (kk * cc * (tt - ep * zz / uu)) - 1) / den) :
    deriv (fun tt ↦ qq * (exp (kk * cc * (tt - ep * zz / uu)) - 1) / (exp (kk * cc * (tt - ep * zz / uu)) + exp (kk * qq * zz / uu) - 1)) tt = kk * cg * (qq - qg) := by
  subst eqg ecg eden
  have hder : HasDerivAt (fun tt ↦ qq * (exp (kk * cc * (tt - ep * zz / uu)) - 1) / (exp (kk * cc * (tt - ep * zz / uu)) + exp (kk * qq * zz / uu) - 1)) _ tt :=
    (((((hasDerivAt_id' _).sub_const (ep * zz / uu)).const_mul (kk * cc)).exp.sub_const 1).const_mul qq).fun_div (((((hasDerivAt_id' _).sub_const (ep * zz / uu)).const_mul (kk * cc)).exp.add_const (exp (kk * qq * zz / uu))).sub_const 1) hne1
  rw [hder.deriv]
  grind

end ConcentrationAndLoadingProfilesInA
